import Mathlib

/-!
# Ringing of a silicon wafer's bending mode after a heating flash

A flash instantaneously heats one face of a thin, linearly elastic silicon wafer, initially flat and at rest, without damping or external loads. One bending mode, shaped as a shallow spherical cap, is described by its curvature K(t). In the theorems, w is the mode's angular frequency, kz is the equilibrium curvature just after the flash, and sd is the decay time of that equilibrium curvature; all are positive. For time t > 0 the equation of motion is d²K/dt² + w²·K = w²·kz·exp(−t/sd). Its solution, taken as given here, is

K(t) = kz·w·sd/(1 + w²·sd²) · (sin(w·t) − w·sd·cos(w·t) + w·sd·exp(−t/sd)).

With the dimensionless product x = w·sd, the lasting vibration has curvature amplitude kz·x/√(1 + x²). The initial jump of the equilibrium curvature alone would leave amplitude kz, and its subsequent decay alone would leave kz/√(1 + x²).
-/

open Real

namespace RingingOfASiliconWaferS

/-- The expression for the curvature K(t) is zero at t = 0, so it meets the condition that the wafer is flat at the moment of the flash. -/
theorem curvature_vanishes_at_flash (w sd kz : ℝ) (hw : 0 < w) (hsd : 0 < sd) (hkz : 0 < kz) :
    kz * w * sd / (1 + w ^ 2 * sd ^ 2) * (sin (w * 0) - w * sd * cos (w * 0) + w * sd * exp ((-0) / sd)) = 0 := by
  norm_num

/-- With amplitudes measured relative to kz, the squared amplitude of the lasting vibration, x²/(1 + x²), equals that of the jump alone, 1, minus that of the decay alone, 1/(1 + x²). -/
theorem ringing_amplitude_sq_eq_jump_sq_sub_decay_sq (x : ℝ) (hx : 0 < x) :
    x ^ 2 / (1 + x ^ 2) = 1 - 1 / (1 + x ^ 2) := by
  field_simp
  ring

end RingingOfASiliconWaferS
